import Mathlib

/-!
# Radial failure law for overlay errors and pad distances in a hexagonal array

A circular contact lands on a larger circular pad. Its placement error has two independent Gaussian components, each with mean zero and standard deviation s > 0. The radial margin Rs > 0 is the pad radius minus the contact radius. The contact fails when the length of the error exceeds Rs. The probability of this, taken here as given, is P = exp(−Rs²/(2s²)). The derivative in the first theorem is taken with respect to s at fixed Rs.

In a hexagonal array of pitch p, the pad centres, seen from one pad, lie at p(i + j/2, √3 j/2), where i and j are the lattice coordinates. They are integers in the array; the second theorem takes them as positive real numbers.
-/

open Real

namespace RadialFailureLawForOverlayErrors

/-- For the failure probability P = exp(−Rs²/(2s²)), the logarithmic sensitivity to the deviation, s(∂P/∂s)/P, equals Rs²/s². -/
theorem log_sensitivity_of_failure_probability_to_deviation (s Rs : ℝ) (hs : 0 < s) (hRs : 0 < Rs) :
    s * deriv (fun s ↦ exp ((-Rs ^ 2) / (2 * s ^ 2))) s / exp ((-Rs ^ 2) / (2 * s ^ 2)) = Rs ^ 2 / s ^ 2 := by
  have hder : HasDerivAt (fun s ↦ exp ((-Rs ^ 2) / (2 * s ^ 2))) _ s :=
    ((hasDerivAt_const _ (-Rs ^ 2)).fun_div (((hasDerivAt_id' _).fun_pow 2).const_mul 2) (by positivity)).exp
  rw [hder.deriv]
  field_simp
  ring

/-- For positive lattice coordinates i and j, the position (i + j/2, √3 j/2), measured in units of the pitch, has the squared length i² + ij + j². -/
theorem hexagonal_lattice_squared_distance (i j : ℝ) (hi : 0 < i) (hj : 0 < j) :
    (i + j / 2) ^ 2 + (√3 * j / 2) ^ 2 = i ^ 2 + i * j + j ^ 2 := by
  field_simp
  rw [Real.sq_sqrt (by positivity)]
  ring

end RadialFailureLawForOverlayErrors
